import Mathlib

/-!
# Thermophoretic standoff of particles above a hot wafer

Gas of constant density flows steadily, axisymmetrically and without swirl towards a hot wafer facing up. At height y above the wafer and distance r from the axis, its radial velocity is aa·r·y and its vertical velocity −aa·y², with flow coefficient aa. Particles drift upward by thermophoresis at the uniform speed cc·nn·gg/tt, where cc is the thermophoretic coefficient, nn the kinematic viscosity of the gas, gg the magnitude of the vertical temperature gradient and tt the absolute temperature. Particle weight and inertia are neglected. The particles diffuse with constant coefficient dd, and their steady concentration depends on y alone. Its derivative with respect to y, divided by a constant prefactor, is slope. At the standoff height hh the upward drift cancels the downward gas flow, so the drift speed equals aa·hh²; x is the distance above hh.
-/

open Real

namespace ThermophoreticStandoffOfParticlesAboveA

/-- The gas flow with radial velocity aa·r·y and vertical velocity −aa·y² has zero divergence off the axis and above the wafer. -/
theorem near_wafer_flow_satisfies_continuity (y r aa : ℝ) (hy : 0 < y) (hr : 0 < r) (haa : 0 < aa) :
    deriv (fun r ↦ r * aa * r * y) r / r + deriv (fun y ↦ (-aa) * y ^ 2) y = 0 := by
  have hder1 : HasDerivAt (fun r ↦ r * aa * r * y) _ r :=
    (((hasDerivAt_id' _).mul_const aa).fun_mul (hasDerivAt_id' _)).mul_const y
  have hder2 : HasDerivAt (fun y ↦ (-aa) * y ^ 2) _ y :=
    ((hasDerivAt_id' _).fun_pow 2).const_mul (-aa)
  rw [hder1.deriv, hder2.deriv]
  field_simp
  ring

/-- The exponential form of the concentration slope satisfies the steady drift-diffusion equation: the diffusion coefficient times the height derivative of the slope equals the net upward particle velocity times the slope. -/
theorem exponential_slope_solves_drift_diffusion_equation (y aa cc nn gg tt dd slope : ℝ) (hy : 0 < y) (haa : 0 < aa) (hcc : 0 < cc) (hnn : 0 < nn)
    (hgg : 0 < gg) (htt : 0 < tt) (hdd : 0 < dd)
    (eslope : slope = exp ((cc * nn * gg / tt * y - aa * y ^ 3 / 3) / dd)) :
    dd * deriv (fun y ↦ exp ((cc * nn * gg / tt * y - aa * y ^ 3 / 3) / dd)) y = (cc * nn * gg / tt - aa * y ^ 2) * slope := by
  subst eslope
  have hder : HasDerivAt (fun y ↦ exp ((cc * nn * gg / tt * y - aa * y ^ 3 / 3) / dd)) _ y :=
    ((((hasDerivAt_id' _).const_mul (cc * nn * gg / tt)).fun_sub ((((hasDerivAt_id' _).fun_pow 3).const_mul aa).div_const 3)).div_const dd).exp
  rw [hder.deriv]
  field_simp
  ring

/-- The exponent of the concentration slope, multiplied by the diffusion coefficient and measured from its value at the standoff height, equals −aa·hh·x² − aa·x³/3 at a distance x above that height. -/
theorem slope_exponent_expanded_about_standoff_height (x aa hh : ℝ) (hx : 0 < x) (haa : 0 < aa) (hhh : 0 < hh) :
    aa * hh ^ 2 * (hh + x) - aa * (hh + x) ^ 3 / 3 - 2 * aa * hh ^ 3 / 3 = (-aa) * hh * x ^ 2 - aa * x ^ 3 / 3 := by
  ring

end ThermophoreticStandoffOfParticlesAboveA
